import Mathlib

/-!
# Compression of a thin bonded rubber disc

A thin rubber disc is bonded on both faces to rigid, parallel plates and compressed slightly, with its rim free of traction. The rubber is isotropic and linearly elastic, strains are small, and the stress has stopped changing. Gs is the relaxed shear modulus, Ks the relaxed bulk modulus, As the radius of the disc and Hs its thickness. ps is the pressure at a point on a bonded face, positive in compression and defined as −Ks times the volume strain. Bonding makes the in-plane strains vanish there, so the axial strain equals the volume strain, −ps/Ks.

The apparent modulus is the mean compressive stress on a plate divided by the relative reduction in thickness. With q² = 12·Gs·As²/(Ks·Hs²), its leading term for small q is Ks·q²/8.
-/

open Real

namespace CompressionOfAThinBondedRubber

/-- With axial strain and volume strain both equal to −ps/Ks, the axial compressive stress given by Hooke's law on a bonded face is the pressure ps times 1 + 4·Gs/(3·Ks). -/
theorem axial_compressive_stress_on_bonded_face (Gs Ks ps : ℝ) (hGs : 0 < Gs) (hKs : 0 < Ks) (hps : 0 < ps) :
    ps - 2 * Gs * ((-ps) / Ks + ps / (3 * Ks)) = ps * (1 + 4 * Gs / (3 * Ks)) := by
  ring

/-- The term Ks·q²/8 of the apparent modulus equals 3·Gs·As²/(2·Hs²), in which the bulk modulus no longer appears. -/
theorem small_q_apparent_modulus_term_without_bulk_modulus (Gs Ks Hs As : ℝ) (hGs : 0 < Gs) (hKs : 0 < Ks) (hHs : 0 < Hs) (hAs : 0 < As) :
    Ks * (12 * Gs * As ^ 2 / (Ks * Hs ^ 2)) / 8 = 3 * Gs * As ^ 2 / (2 * Hs ^ 2) := by
  field_simp
  ring

end CompressionOfAThinBondedRubber
